import Mathlib

/-!
# Temperature rise of a heater strip that loses heat

A metal heater strip carries a constant current and loses heat through a thin film to a substrate that stays at the initial temperature. The strip has a uniform temperature below melting, its resistance grows linearly with temperature, and the film stores no heat.

The time since the current was switched on is tt, and th is the strip's temperature rise above the initial temperature at that time. The heat capacity of the whole strip is cc, and gg is the thermal conductance of the film. The Joule power at the initial temperature is pp, that is, the current squared times the initial resistance. The temperature coefficient of the resistance, referred to the initial temperature, is aa. The difference aa · pp − gg is assumed to be nonzero.
-/

open Real

namespace TemperatureRiseOfAHeaterStrip

/-- The exponential expression for the temperature rise satisfies the heat balance: the heat capacity times the rate of temperature change equals the Joule power at the current temperature minus the heat loss through the film. -/
theorem temperature_rise_satisfies_heat_balance (tt cc gg pp aa th : ℝ) (htt : 0 < tt) (hcc : 0 < cc) (hgg : 0 < gg) (hpp : 0 < pp)
    (haa : 0 < aa) (hne : aa * pp - gg ≠ 0)
    (eth : th = pp / (aa * pp - gg) * (exp ((aa * pp - gg) * tt / cc) - 1)) :
    cc * deriv (fun tt ↦ pp / (aa * pp - gg) * (exp ((aa * pp - gg) * tt / cc) - 1)) tt = pp * (1 + aa * th) - gg * th := by
  subst eth
  have hder : HasDerivAt (fun tt ↦ pp / (aa * pp - gg) * (exp ((aa * pp - gg) * tt / cc) - 1)) _ tt :=
    ((((hasDerivAt_id' _).const_mul (aa * pp - gg)).div_const cc).exp.sub_const 1).const_mul (pp / (aa * pp - gg))
  rw [hder.deriv]
  grind

/-- The exponential expression for the temperature rise is zero at time zero. -/
theorem temperature_rise_zero_at_time_zero (cc gg pp aa : ℝ) (hcc : 0 < cc) (hgg : 0 < gg) (hpp : 0 < pp) (haa : 0 < aa)
    (hne : aa * pp - gg ≠ 0) :
    pp / (aa * pp - gg) * (exp ((aa * pp - gg) * 0 / cc) - 1) = 0 := by
  norm_num

end TemperatureRiseOfAHeaterStrip
